import Mathlib

/-!
# Fatigue life of a solder ball from strain-driven crack growth

A solder ball with one crack of length a is cycled at constant plastic shear strain range Δγ. The assumed growth law is da/dN = k·a, with the cycle number N treated as continuous and k = C·Δγ^p for positive dimensionless constants C and p. The life, the number of cycles from initial length a₀ to failure length a_f, is N_f = ln(a_f/a₀)/k. If instead a damaged zone extends a fixed length ℓ beyond the tip, then da/dN = k·(a + ℓ), and the life N_ℓ obeys k·N_ℓ = ln((a_f + ℓ)/(a₀ + ℓ)).

In the theorems, u is a₀ and s is ℓ. The failure length a_f is v, except in the sensitivity theorem, where it is v + 3. The variable t is N in the first theorem and 1/ℓ in the last two; log is the natural logarithm.
-/

open Real

namespace FatigueLifeOfASolderBall

/-- The crack length a = a₀·exp(kN) satisfies da/dN = k·a for positive a₀, k and N. -/
theorem exponential_crack_length_satisfies_growth_law (u k t : ℝ) (hu : 0 < u) (hk : 0 < k) (ht : 0 < t) :
    deriv (fun t ↦ u * exp (k * t)) t = k * u * exp (k * t) := by
  have hder : HasDerivAt (fun t ↦ u * exp (k * t)) _ t :=
    ((hasDerivAt_id' _).const_mul k).exp.const_mul u
  rw [hder.deriv]
  ring

/-- The relative sensitivity of the life to the initial crack length, (a₀/N_f)·∂N_f/∂a₀, equals −1/ln(a_f/a₀). Here a_f = v + 3 with v > 0, and ln(a_f/a₀) is nonzero. -/
theorem life_sensitivity_to_initial_crack_length (u v k : ℝ) (hu : 0 < u) (hv : 0 < v) (hk : 0 < k) (hne : log ((v + 3) / u) / k ≠ 0)
    (hne1 : log ((v + 3) / u) ≠ 0) :
    u * deriv (fun u ↦ log ((v + 3) / u) / k) u / (log ((v + 3) / u) / k) = (-1) / log ((v + 3) / u) := by
  have hder : HasDerivAt (fun u ↦ log ((v + 3) / u) / k) _ u :=
    (((hasDerivAt_const _ (v + 3)).fun_div (hasDerivAt_id' _) (by positivity)).log (by positivity)).div_const k
  rw [hder.deriv]
  field_simp
  ring

/-- The derivative of k·N_ℓ = ln((a_f + ℓ)/(a₀ + ℓ)) with respect to the damaged-zone length ℓ, at ℓ = 0, is −(1/a₀ − 1/a_f). -/
theorem scaled_life_slope_at_zero_damage_length (u v : ℝ) (hu : 0 < u) (hv : 0 < v) (hne : u + 0 ≠ 0) :
    deriv (fun s ↦ log ((v + s) / (u + s))) 0 = -(1 / u - 1 / v) := by
  have hder : HasDerivAt (fun s ↦ log ((v + s) / (u + s))) _ 0 :=
    (((hasDerivAt_id' _).const_add v).fun_div ((hasDerivAt_id' _).const_add u) (by positivity)).log (by positivity)
  rw [hder.deriv]
  field_simp
  ring

/-- With t = 1/ℓ > 0, the expression ln((a_f + ℓ)/(a₀ + ℓ)) for k·N_ℓ equals ln((1 + t·a_f)/(1 + t·a₀)). -/
theorem scaled_life_in_terms_of_inverse_damage_length (u v t : ℝ) (hu : 0 < u) (hv : 0 < v) (ht : 0 < t) :
    log ((v + 1 / t) / (u + 1 / t)) = log ((1 + t * v) / (1 + t * u)) := by
  field_simp
  ring

/-- The derivative of the expression ln((1 + t·a_f)/(1 + t·a₀)) for k·N_ℓ with respect to the inverse damaged-zone length t, at t = 0, is the crack extension a_f − a₀. -/
theorem scaled_life_slope_at_zero_inverse_damage_length (u v : ℝ) (hu : 0 < u) (hv : 0 < v) (hne : 1 + 0 * u ≠ 0) :
    deriv (fun t ↦ log ((1 + t * v) / (1 + t * u))) 0 = v - u := by
  have hder : HasDerivAt (fun t ↦ log ((1 + t * v) / (1 + t * u))) _ 0 :=
    ((((hasDerivAt_id' _).mul_const v).const_add 1).fun_div (((hasDerivAt_id' _).mul_const u).const_add 1) (by positivity)).log (by positivity)
  rw [hder.deriv]
  ring

end FatigueLifeOfASolderBall
